import Mathlib

/-!
# Deposition in a deep hole with a consumed inhibitor

The wall of a deep cylindrical hole is coated at a rate proportional to c_p/(1 + K·c_i), where c_p is the concentration of the depositing species, c_i that of an inhibitor and K a constant. The inhibitor diffuses in from the mouth with diffusivity D and is consumed at the wall at the rate k·c_i per area. Its squared decay length is D·w/(4·k), where w is the diameter of the hole. For a gas in Knudsen flow, D = v·w/3 and k = s·v/4, with mean molecular speed v and small sticking probability s of the inhibitor.

At depth z below the mouth, K·c_i is taken as A·exp(−z/lam), where lam is the inhibitor's decay length and A the value of K·c_i at the mouth. The concentration c_p, relative to its value at the mouth, is taken as exp(−b·z), with constant b.
-/

open Real

namespace DepositionInADeepHoleWith

/-- With the Knudsen-flow expressions for the diffusivity and the wall consumption coefficient, the inhibitor's squared decay length D·w/(4·k) equals w²/(3·s). -/
theorem knudsen_inhibitor_decay_length_sq (v s w : ℝ) (hv : 0 < v) (hs : 0 < s) (hw : 0 < w) :
    v * w / 3 * w / (4 * (s * v / 4)) = w ^ 2 / (3 * s) := by
  field_simp

/-- For the given exponential profiles, the derivative of the logarithm of the relative deposition rate with respect to depth z is θ/lam − b. Here θ = K·c_i/(1 + K·c_i) is the blocked fraction of the wall at that depth. -/
theorem log_deposition_rate_deriv_depth (z lam A b : ℝ) (hz : 0 < z) (hlam : 0 < lam) (hA : 0 < A) (hb : 0 < b) :
    deriv (fun z ↦ log (exp ((-b) * z) / (1 + A * exp ((-z) / lam)))) z = A * exp ((-z) / lam) / (1 + A * exp ((-z) / lam)) / lam - b := by
  have hder : HasDerivAt (fun z ↦ log (exp ((-b) * z) / (1 + A * exp ((-z) / lam)))) _ z :=
    (((hasDerivAt_id' _).const_mul (-b)).exp.fun_div ((((hasDerivAt_id' _).fun_neg.div_const lam).exp.const_mul A).const_add 1) (by positivity)).log (by positivity)
  rw [hder.deriv]
  field_simp
  ring

end DepositionInADeepHoleWith
